import Mathlib

/-!
# Adatoms on a half-filled square lattice: interaction energy in reciprocal space

Adatoms fill half the sites of a square lattice with periodic edges. Each pair of nearest neighbours adds the energy w1 > 0, and each pair of second neighbours, across the diagonal of a lattice square, adds w2 > 0. Each pair is counted once. For a wavevector with components kx and ky, in units of the inverse lattice spacing, cx = cos kx and cy = cos ky. With filled sites written as +1 and empty sites as −1, the energy per site is (w1 + w2)/2 plus one quarter of a weighted average over wavevectors of V = w1 (cx + cy) + 2 w2 cx cy. The weights are the squared Fourier amplitudes of the pattern, normalised to add up to 1. The corners are the points where cx and cy are each 1 or −1.
-/

open Real

namespace AdatomsOnAHalfFilledSquare

/-- The function V equals a combination of its corner values 2 w1 + 2 w2, −2 w1 + 2 w2 and −2 w2, with the coefficients (1 + cx)(1 + cy)/4, (1 − cx)(1 − cy)/4 and (1 − cx cy)/2. -/
theorem interaction_eq_combination_of_corner_values (w1 w2 cx cy : ℝ) (hw1 : 0 < w1) (hw2 : 0 < w2) :
    w1 * (cx + cy) + 2 * w2 * cx * cy = (1 + cx) * (1 + cy) / 4 * (2 * w1 + 2 * w2) + (1 - cx) * (1 - cy) / 4 * ((-2) * w1 + 2 * w2) + (1 - cx * cy) / 2 * ((-2) * w2) := by
  ring

/-- With V at its corner value −2 w1 + 2 w2, the expression (w1 + w2)/2 + V/4 equals w2, the energy per site of the c(2×2) checkerboard. -/
theorem energy_per_site_at_checkerboard_corner (w1 w2 : ℝ) (hw1 : 0 < w1) (hw2 : 0 < w2) :
    (w1 + w2) / 2 + ((-2) * w1 + 2 * w2) / 4 = w2 := by
  ring

/-- With V at its corner value −2 w2, the expression (w1 + w2)/2 + V/4 equals w1/2, the energy per site of the (2×1) pattern of alternate filled and empty lines. -/
theorem energy_per_site_at_line_pattern_corner (w1 w2 : ℝ) (hw1 : 0 < w1) (hw2 : 0 < w2) :
    (w1 + w2) / 2 - 2 * w2 / 4 = w1 / 2 := by
  ring

end AdatomsOnAHalfFilledSquare
